import Mathlib

/-!
# The oxygen-to-metal ratio of an oxide film holding hydroxyl and chlorine

A neutral film contains a metal of valence z, oxide, hydroxyl and chloride. Per metal atom it holds xf oxygen atoms (hydroxyl included), hh hydrogen atoms, cc chlorine atoms and uf oxide ions. Charge balance gives uf = (z−hh−cc)/2 and xf = (z+hh−cc)/2, taken as given. fMf, fOf, fH, fC are the atomic fractions of metal, oxygen, hydrogen, chlorine.

In steady atomic layer deposition from MCl_z and water, per metal atom, chemisorption exchanges jj ligands, followed by bb hydrolyses, ww water-releasing condensations and ss HCl eliminations; ww and ss also count these reactions after growth.

In a generalized film, a fraction rr of the metal has valence z−1. Per metal atom it has net charge qq (in elementary charges), xgen oxygen atoms and hh hydrogen atoms in total, including kk hydride ions and pp water molecules. The independent parameters are assumed positive.
-/

open Real

namespace TheOxygenToMetalRatioOf

/-- If xf = (z + hh − cc)/2, the summed oxidation numbers of metal, oxygen and hydrogen per metal atom, z − 2·xf + hh, equal the number cc of chloride ions. -/
theorem chloride_balances_metal_oxygen_and_hydrogen_charge (z hh cc xf : ℝ) (hz : 0 < z) (hhh : 0 < hh) (hcc : 0 < cc)
    (exf : xf = (z + hh - cc) / 2) :
    z - 2 * xf + hh = cc := by
  subst exf
  ring

/-- With uf = (z − hh − cc)/2 oxide ions, the oxide, hydroxyl and chloride ions together number (z + hh + cc)/2 per metal atom. -/
theorem anions_per_metal_atom (z hh cc uf : ℝ) (hz : 0 < z) (hhh : 0 < hh) (hcc : 0 < cc)
    (euf : uf = (z - hh - cc) / 2) :
    uf + hh + cc = (z + hh + cc) / 2 := by
  subst euf
  ring

/-- For the hydrogen content bb − jj − 2·ww − ss and the chlorine content z − jj − bb − ss left by the growth steps, the expression (z + hydrogen − chlorine)/2 equals bb − ww, the oxygen content left by the same steps. -/
theorem growth_steps_satisfy_oxygen_ratio_relation (z jj bb ww ss : ℝ) (hz : 0 < z) (hjj : 0 < jj) (hbb : 0 < bb) (hww : 0 < ww)
    (hss : 0 < ss) :
    (z + (bb - jj - 2 * ww - ss) - (z - jj - bb - ss)) / 2 = bb - ww := by
  ring

/-- With the metal fraction fMf = (2 − 3·fH − fC)/(z + 2), assumed nonzero, the oxygen-to-metal ratio (z + fH/fMf − fC/fMf)/2 equals (z − (z − 1)·fH − (z + 1)·fC)/(2 − 3·fH − fC). -/
theorem oxygen_ratio_from_hydrogen_and_chlorine_fractions (z fH fC fMf : ℝ) (hz : 0 < z) (hfH : 0 < fH) (hfC : 0 < fC) (hne : fMf ≠ 0)
    (hne1 : 2 - 3 * fH - fC ≠ 0) (efMf : fMf = (2 - 3 * fH - fC) / (z + 2)) :
    (z + fH / fMf - fC / fMf) / 2 = (z - (z - 1) * fH - (z + 1) * fC) / (2 - 3 * fH - fC) := by
  subst efMf
  grind

/-- With the metal and oxygen fractions given by their expressions in fH and fC, and fMf nonzero, the oxygen-to-metal ratio fOf/fMf minus the pure-oxide value z/2 equals (fH − fC)/(2·fMf). -/
theorem oxygen_excess_in_atomic_fractions (z fH fC fMf fOf : ℝ) (hz : 0 < z) (hfH : 0 < fH) (hfC : 0 < fC) (hne : fMf ≠ 0)
    (hne1 : 2 * fMf ≠ 0) (efMf : fMf = (2 - 3 * fH - fC) / (z + 2))
    (efOf : fOf = (z - (z - 1) * fH - (z + 1) * fC) / (z + 2)) :
    fOf / fMf - z / 2 = (fH - fC) / (2 * fMf) := by
  subst efOf efMf
  grind

/-- With fMf = (2 − 3·fH − fC)/(z + 2), the number of oxide ions per atom of the film, (z·fMf − fH − fC)/2, multiplied by z + 2 equals z − (2z + 1)·fH − (z + 1)·fC. -/
theorem oxide_ion_fraction_from_hydrogen_and_chlorine_fractions (z fH fC fMf : ℝ) (hz : 0 < z) (hfH : 0 < fH) (hfC : 0 < fC)
    (efMf : fMf = (2 - 3 * fH - fC) / (z + 2)) :
    (z + 2) * (z * fMf - fH - fC) / 2 = z - (2 * z + 1) * fH - (z + 1) * fC := by
  subst efMf
  field_simp
  ring

/-- If a film with xf = (z + hh − cc)/2 releases ww water and ss HCl molecules per metal atom, its new contents of oxygen, xf − ww, of hydrogen, hh − 2·ww − ss, and of chlorine, cc − ss, obey the same relation. -/
theorem water_and_hcl_release_preserves_oxygen_ratio_relation (z hh cc ww ss xf : ℝ) (hz : 0 < z) (hhh : 0 < hh) (hcc : 0 < cc) (hww : 0 < ww)
    (hss : 0 < ss) (exf : xf = (z + hh - cc) / 2) :
    (z + (hh - 2 * ww - ss) - (cc - ss)) / 2 = xf - ww := by
  subst exf
  ring

/-- With xgen = (z + hh − cc)/2 − kk − (rr + qq)/2, the charges of metal, oxide, hydroxyl, hydride and chloride per metal atom add up to the net charge qq, whatever the number pp of water molecules. -/
theorem generalized_oxygen_ratio_satisfies_charge_balance (z hh cc rr kk pp qq xgen : ℝ) (hz : 0 < z) (hhh : 0 < hh) (hcc : 0 < cc) (hrr : 0 < rr)
    (hkk : 0 < kk) (hpp : 0 < pp) (hqq : 0 < qq)
    (exgen : xgen = (z + hh - cc) / 2 - kk - (rr + qq) / 2) :
    z - rr - 2 * (xgen - hh + kk + pp) - (hh - kk - 2 * pp) - kk - cc = qq := by
  subst exgen
  ring

/-- For the generalized oxygen-to-metal ratio with hydride and net charge set to zero, twice this ratio minus hh plus cc equals the mean valence z − rr of the metal. -/
theorem mean_valence_of_neutral_film_without_hydride (z hh cc rr : ℝ) (hz : 0 < z) (hhh : 0 < hh) (hcc : 0 < cc) (hrr : 0 < rr) :
    2 * ((z + hh - cc) / 2 - 0 - (rr + 0) / 2) - hh + cc = z - rr := by
  ring

/-- With xgen = (z + hh − cc)/2 − kk − (rr + qq)/2, the charge per metal atom counted with the nominal oxidation numbers +z, −2, +1 and −1 for metal, oxygen, hydrogen and chlorine equals rr + 2·kk + qq. -/
theorem nominal_charge_sum_of_generalized_film (z hh cc rr kk qq xgen : ℝ) (hz : 0 < z) (hhh : 0 < hh) (hcc : 0 < cc) (hrr : 0 < rr)
    (hkk : 0 < kk) (hqq : 0 < qq) (exgen : xgen = (z + hh - cc) / 2 - kk - (rr + qq) / 2) :
    z - 2 * xgen + hh - cc = rr + 2 * kk + qq := by
  subst exgen
  ring

end TheOxygenToMetalRatioOf
